import Mathlib

/-!
# Viscous decay of a sinusoidal surface profile

A solid fills the space below the surface h = a cos(kx) and flows as an incompressible Newtonian medium, driven by its surface energy alone. The slope is small (ak ≪ 1), the flow is taken to first order in a, and inertia and gravity are omitted. The surface energy is isotropic and uniform, and the surface stress equals it.

Here x runs along the surface across the ridges, z points upward from the mean surface, a is the amplitude, k the wavenumber (2π divided by the period), g the surface energy per area and vis the viscosity. U = −gka/(2 vis) is the time derivative of a. The velocity has the components u_x = U k z exp(kz) sin(kx) and u_z = U (1 − kz) exp(kz) cos(kx). The mean excess surface energy per projected area is gk²a²/4, to second order in a.
-/

open Real

namespace ViscousDecayOfASinusoidalSurface

/-- The velocity field u_x, u_z has zero divergence, as incompressibility requires. -/
theorem velocity_divergence_eq_zero (x z a k g vis : ℝ) (ha : 0 < a) (hk : 0 < k) (hg : 0 < g) (hvis : 0 < vis) :
    deriv (fun x ↦ (-g) * k * a / (2 * vis) * k * z * exp (k * z) * sin (k * x)) x + deriv (fun z ↦ (-g) * k * a / (2 * vis) * (1 - k * z) * exp (k * z) * cos (k * x)) z = 0 := by
  have hder1 : HasDerivAt (fun x ↦ (-g) * k * a / (2 * vis) * k * z * exp (k * z) * sin (k * x)) _ x :=
    ((hasDerivAt_id' _).const_mul k).sin.const_mul ((-g) * k * a / (2 * vis) * k * z * exp (k * z))
  have hder2 : HasDerivAt (fun z ↦ (-g) * k * a / (2 * vis) * (1 - k * z) * exp (k * z) * cos (k * x)) _ z :=
    (((((hasDerivAt_id' _).const_mul k).const_sub 1).const_mul ((-g) * k * a / (2 * vis))).fun_mul ((hasDerivAt_id' _).const_mul k).exp).mul_const (cos (k * x))
  rw [hder1.deriv, hder2.deriv]
  ring

/-- The shear rate ∂u_x/∂z + ∂u_z/∂x of the flow vanishes at the mean surface z = 0. -/
theorem shear_rate_at_mean_surface_eq_zero (x a k g vis : ℝ) (ha : 0 < a) (hk : 0 < k) (hg : 0 < g) (hvis : 0 < vis) :
    deriv (fun z ↦ (-g) * k * a / (2 * vis) * k * z * exp (k * z) * sin (k * x)) 0 + deriv (fun x ↦ (-g) * k * a / (2 * vis) * (1 - k * 0) * exp (k * 0) * cos (k * x)) x = 0 := by
  have hder1 : HasDerivAt (fun z ↦ (-g) * k * a / (2 * vis) * k * z * exp (k * z) * sin (k * x)) _ 0 :=
    (((hasDerivAt_id' _).const_mul ((-g) * k * a / (2 * vis) * k)).fun_mul ((hasDerivAt_id' _).const_mul k).exp).mul_const (sin (k * x))
  have hder2 : HasDerivAt (fun x ↦ (-g) * k * a / (2 * vis) * (1 - k * 0) * exp (k * 0) * cos (k * x)) _ x :=
    ((hasDerivAt_id' _).const_mul k).cos.const_mul ((-g) * k * a / (2 * vis) * (1 - k * 0) * exp (k * 0))
  rw [hder1.deriv, hder2.deriv]
  ring

/-- When the amplitude changes at the rate U, the mean excess surface energy per projected area falls at the rate g²k³a²/(4 vis). -/
theorem surface_energy_release_rate (a k g vis U : ℝ) (ha : 0 < a) (hk : 0 < k) (hg : 0 < g) (hvis : 0 < vis)
    (eU : U = (-g) * k * a / (2 * vis)) :
    (-deriv (fun a ↦ g * k ^ 2 * a ^ 2 / 4) a) * U = g ^ 2 * k ^ 3 * a ^ 2 / (4 * vis) := by
  subst eU
  have hder : HasDerivAt (fun a ↦ g * k ^ 2 * a ^ 2 / 4) _ a :=
    (((hasDerivAt_id' _).fun_pow 2).const_mul (g * k ^ 2)).div_const 4
  rw [hder.deriv]
  ring

end ViscousDecayOfASinusoidalSurface
